import Mathlib

/-!
# Drain current and contact resistance in a nanotube network transistor

A carbon nanotube network transistor conducts by holes in its linear regime, with equal source and drain contact resistances. Voltages and currents that accumulate or drive holes count as positive. VDs is the drain voltage relative to the source terminal, and U is the gate voltage minus the threshold voltage minus VDs/2. The factor b is (W/L)·μ·Cᵢ, with channel width W, channel length L, mobility μ and gate capacitance per area Cᵢ.

Isym is the drain current for constant mobility μ and constant total contact resistance Rc (source plus drain). Igen is the drain current when the total contact resistance is Rc + K/U and the mobility is μ/(1 + th·U), where μ is now the low-field value. The coefficients K and th set the strength of these two gate dependences. U, VDs, b, Rc, K and th are positive.
-/

open Real

namespace DrainCurrentAndContactResistanceIn

/-- The closed expression b·U·VDs/(1 + b·Rc·U) for the drain current satisfies the channel equation, in which the voltage across the channel is VDs minus the drop Isym·Rc at the contacts. -/
theorem drain_current_satisfies_channel_equation (U VDs b Rc Isym : ℝ) (hU : 0 < U) (hVDs : 0 < VDs) (hb : 0 < b) (hRc : 0 < Rc)
    (eIsym : Isym = b * U * VDs / (1 + b * Rc * U)) :
    Isym = b * U * (VDs - Isym * Rc) := by
  subst eIsym
  field_simp
  ring

/-- Subtracting (1/b + K)/U from the total resistance VDs/Igen leaves the constant contact resistance Rc plus the mobility term th/b. -/
theorem apparent_contact_resistance_with_gate_dependence (U VDs b Rc K th Igen : ℝ) (hU : 0 < U) (hVDs : 0 < VDs) (hb : 0 < b) (hRc : 0 < Rc)
    (hK : 0 < K) (hth : 0 < th) (eIgen : Igen = VDs / ((1 + th * U) / (b * U) + Rc + K / U)) :
    VDs / Igen - (1 / b + K) / U = Rc + th / b := by
  subst eIgen
  field_simp
  ring

end DrainCurrentAndContactResistanceIn
